import Mathlib

/-!
# Ion transport in the stagnant film at an ion-exchange membrane

A dissolved binary salt carries a steady current through a stagnant, electrically neutral film at an ion-exchange membrane. The solution is ideal and isothermal, and the ions obey the Nernst–Planck equation without flow or reactions. Index 1 is the counterion, which the membrane admits, and index 2 the co-ion. z1 and z2 are the magnitudes of the charge numbers, D1 and D2 the ionic diffusivities. J1 and J2 are the molar fluxes towards the membrane, each multiplied by its z.

C is the equivalent concentration, x the position along the membrane normal towards the membrane, and ψ the electric potential times ±F/(RT), with plus for a cationic counterion and minus for an anionic one. Then g = dC/dx and q = C·dψ/dx. Ssym is z1·D1 + z2·D2, Dsym the salt diffusivity, and tsym the counterion's transport number in the solution.
-/

open Real

namespace IonTransportInTheStagnantFilm

/-- The counterion's equivalent flux is the sum of a salt diffusion term, −Dsym·g, and the fraction tsym of the flux difference J1 − J2. -/
theorem counterion_flux_eq_salt_diffusion_add_current_share (z1 z2 D1 D2 g q Ssym Dsym J1 J2 tsym : ℝ) (hz1 : 0 < z1) (hz2 : 0 < z2) (hD1 : 0 < D1)
    (hD2 : 0 < D2) (eSsym : Ssym = z1 * D1 + z2 * D2)
    (eDsym : Dsym = (z1 + z2) * D1 * D2 / Ssym) (eJ1 : J1 = (-D1) * (g + z1 * q))
    (eJ2 : J2 = (-D2) * (g - z2 * q)) (etsym : tsym = z1 * D1 / Ssym) :
    J1 = (-Dsym) * g + tsym * (J1 - J2) := by
  subst etsym eJ2 eJ1 eDsym eSsym
  field_simp
  ring

/-- For a counterion transport number of 1 in the membrane, the salt diffusivity divided by the difference between the counterion's transport numbers in membrane and solution equals D1·(1 + z1/z2). -/
theorem salt_diffusivity_div_transport_difference_of_perfect_selectivity (z1 z2 D1 D2 : ℝ) (hz1 : 0 < z1) (hz2 : 0 < z2) (hD1 : 0 < D1) (hD2 : 0 < D2)
    (hne : 1 - z1 * D1 / (z1 * D1 + z2 * D2) ≠ 0) :
    (z1 + z2) * D1 * D2 / (z1 * D1 + z2 * D2) / (1 - z1 * D1 / (z1 * D1 + z2 * D2)) = D1 * (1 + z1 / z2) := by
  field_simp
  ring

/-- For a counterion transport number of 1 in the membrane, the coefficient that multiplies (dC/dx)/C to give dψ/dx equals 1/z2. -/
theorem potential_gradient_coefficient_of_perfect_selectivity (z1 z2 D1 D2 : ℝ) (hz1 : 0 < z1) (hz2 : 0 < z2) (hD1 : 0 < D1) (hD2 : 0 < D2)
    (hne : (z1 * D1 + z2 * D2) * (1 - z1 * D1 / (z1 * D1 + z2 * D2)) ≠ 0) :
    (1 * D2 + (1 - 1) * D1) / ((z1 * D1 + z2 * D2) * (1 - z1 * D1 / (z1 * D1 + z2 * D2))) = 1 / z2 := by
  field_simp
  ring

end IonTransportInTheStagnantFilm
